import Mathlib

/-!
# Moiré fringe displacement in overlay targets with interchanged gratings

Two thin line gratings with pitches p and q lie one above the other with negligible separation. Light falls on them at normal incidence and is treated as a scalar field. A diffraction term combines order j of the grating with pitch p and order l of the grating with pitch q; its spatial frequency is j/p + l/q. The objective passes only terms whose two orders add up to zero, and these form the moiré fringes. The position along the target is x, and the overlay d is the displacement of the top grating relative to the bottom one, both positive to the right. One target has pitch p on top and q below. A second target, with the same overlay, has the pitches interchanged.
-/

open Real

namespace MoirFringeDisplacementInOverlayTargets

/-- For positive j and l, the spatial frequency of the combined diffraction term equals (j + l)/q plus j times the moiré frequency (q − p)/(p·q). -/
theorem combined_frequency_eq_order_sum_add_moire (p q j l : ℝ) (hp : 0 < p) (hq : 0 < q) (hj : 0 < j) (hl : 0 < l) :
    j / p + l / q = (j + l) / q + j * (q - p) / (p * q) := by
  field_simp
  ring

/-- With pitch p on top and q below, the phase of the first moiré harmonic, in cycles, is the zero-overlay phase displaced by d·q/(q − p). -/
theorem moire_phase_eq_displaced_phase (p q x d : ℝ) (hp : 0 < p) (hq : 0 < q) (hx : 0 < x) (hd : 0 < d) (hne : q - p ≠ 0) :
    (x - d) / p - x / q = (1 / p - 1 / q) * (x - d * q / (q - p)) := by
  field_simp
  ring

/-- The fringe displacement d·q/(q − p) of the target with pitch p on top, minus the displacement d·p/(p − q) of the target with pitch q on top, equals the overlay d times (p + q)/(q − p). -/
theorem fringe_displacement_difference_of_interchanged_targets (p q d : ℝ) (hp : 0 < p) (hq : 0 < q) (hd : 0 < d) (hne : q - p ≠ 0) (hne1 : p - q ≠ 0) :
    d * q / (q - p) - d * p / (p - q) = d * (p + q) / (q - p) := by
  field_simp
  ring

end MoirFringeDisplacementInOverlayTargets
